import Mathlib

/-!
# Stress and composition in the diffusivity of strained Si₁₋ₓGeₓ films on germanium

A Ge-rich Si₁₋ₓGeₓ film of Ge fraction x (xx) is coherent on a pure Ge substrate. The relaxed alloy has lattice parameter a[1 − η(1 − x)], where a is that of Ge and η (et) is the misfit coefficient. With biaxial modulus Y (Ys), the film carries the biaxial stress σ = Yη(1 − x) (sg), positive in tension. At fixed temperature T, the Ge tracer diffusivity D along the film normal is taken to obey, to first order,

kT ln(D/D_ref) = −χ(1 − x) + Sσ,

where k is Boltzmann's constant and D_ref belongs to pure, unstressed Ge. Here S (ss) is the stress coefficient kT ∂ln D/∂σ at fixed x, and χ (chis) is the chemical coefficient kT ∂ln D/∂x at fixed σ. The symbol dl is an arbitrary energy δ added to χ. Y, η and x are positive.
-/

open Real

namespace StressAndCompositionInTheDiffusivity

/-- Along the series of films on Ge, where x = 1 − σ/(Yη), the derivative of −χ(1 − x) + Sσ with respect to σ is S − χ/(Yη). -/
theorem slope_along_film_series_eq_stress_coefficient_minus_chemical_term (sg Ys et chis ss : ℝ) (hYs : 0 < Ys) (het : 0 < et) :
    deriv (fun sg ↦ (-chis) * (1 - (1 - sg / (Ys * et))) + ss * sg) sg = ss - chis / (Ys * et) := by
  have hder : HasDerivAt (fun sg ↦ (-chis) * (1 - (1 - sg / (Ys * et))) + ss * sg) _ sg :=
    (((((hasDerivAt_id' _).div_const (Ys * et)).const_sub 1).const_sub 1).const_mul (-chis)).fun_add ((hasDerivAt_id' _).const_mul ss)
  rw [hder.deriv]
  ring

/-- For a film on Ge, with σ = Yη(1 − x), replacing χ by χ + δ and S by S + δ/(Yη) in −χ(1 − x) + Sσ gives (SYη − χ)(1 − x), whatever the value of δ. -/
theorem log_diffusivity_invariant_under_joint_shift_of_coefficients (Ys et xx chis ss dl : ℝ) (hYs : 0 < Ys) (het : 0 < et) (hxx : 0 < xx) :
    (-(chis + dl)) * (1 - xx) + (ss + dl / (Ys * et)) * Ys * et * (1 - xx) = (ss * Ys * et - chis) * (1 - xx) := by
  field_simp
  ring

end StressAndCompositionInTheDiffusivity
